import Mathlib

/-!
# Stress and strain in a bent elastic fin

A long elastic fin of width ws carries a thin film of thickness ts and vertical tensile stress ss on one sidewall. The fin cannot change its length, so its vertical stress is Es times its vertical strain, with Es = E/(1 − ν²), Young's modulus E and Poisson ratio ν. The coordinate x runs across the width, is zero at the mid-plane and positive towards the film. To leading order in ts/ws, force and moment balance give the vertical strain −ss·ts/(Es·ws) − (6·ss·ts/(Es·ws²))·x.

For a single layer of a fin, the vertical stress is written aa − bb·x, with constants aa and bb. Here z is the height above the layer's bottom and cs = ν(1 + ν)/E. The displacement is bb·z²/(2·Es) − cs·(aa·x − bb·x²/2) along x and (aa − bb·x)·z/Es along z.
-/

open Real

namespace StressAndStrainInABent

/-- At the sidewall that carries the film, the vertical stress in the fin is compressive and equals −4·ss·ts/ws. -/
theorem fin_stress_at_film_sidewall (Es ws ts ss : ℝ) (hEs : 0 < Es) (hws : 0 < ws) (hts : 0 < ts) (hss : 0 < ss) :
    Es * ((-ss) * ts / (Es * ws) - 6 * ss * ts / (Es * ws ^ 2) * (ws / 2)) = (-4) * ss * ts / ws := by
  field_simp
  ring

/-- At the sidewall opposite the film, the vertical stress in the fin is tensile and equals 2·ss·ts/ws. -/
theorem fin_stress_at_opposite_sidewall (Es ws ts ss : ℝ) (hEs : 0 < Es) (hws : 0 < ws) (hts : 0 < ts) (hss : 0 < ss) :
    Es * ((-ss) * ts / (Es * ws) - 6 * ss * ts / (Es * ws ^ 2) * ((-ws) / 2)) = 2 * ss * ts / ws := by
  field_simp
  ring

/-- The lateral strain of the layer, which is the x-derivative of the displacement along x, equals −cs times the vertical stress aa − bb·x. -/
theorem lateral_strain_of_layer (Es z cs aa bb x : ℝ) (hEs : 0 < Es) (hz : 0 < z) (hcs : 0 < cs) (haa : 0 < aa)
    (hbb : 0 < bb) :
    deriv (fun x ↦ bb * z ^ 2 / (2 * Es) - cs * (aa * x - bb * x ^ 2 / 2)) x = (-cs) * (aa - bb * x) := by
  have hder : HasDerivAt (fun x ↦ bb * z ^ 2 / (2 * Es) - cs * (aa * x - bb * x ^ 2 / 2)) _ x :=
    ((((hasDerivAt_id' _).const_mul aa).fun_sub ((((hasDerivAt_id' _).fun_pow 2).const_mul bb).div_const 2)).const_mul cs).const_sub (bb * z ^ 2 / (2 * Es))
  rw [hder.deriv]
  ring

/-- The z-derivative of the displacement along x and the x-derivative of the displacement along z add up to zero, so the layer has no shear strain in the x-z plane. -/
theorem shear_strain_of_layer_vanishes (Es z cs aa bb x : ℝ) (hEs : 0 < Es) (hz : 0 < z) (hcs : 0 < cs) (haa : 0 < aa)
    (hbb : 0 < bb) :
    deriv (fun z ↦ bb * z ^ 2 / (2 * Es) - cs * (aa * x - bb * x ^ 2 / 2)) z + deriv (fun x ↦ (aa - bb * x) * z / Es) x = 0 := by
  have hder1 : HasDerivAt (fun z ↦ bb * z ^ 2 / (2 * Es) - cs * (aa * x - bb * x ^ 2 / 2)) _ z :=
    ((((hasDerivAt_id' _).fun_pow 2).const_mul bb).div_const (2 * Es)).sub_const (cs * (aa * x - bb * x ^ 2 / 2))
  have hder2 : HasDerivAt (fun x ↦ (aa - bb * x) * z / Es) _ x :=
    ((((hasDerivAt_id' _).const_mul bb).const_sub aa).mul_const z).div_const Es
  rw [hder1.deriv, hder2.deriv]
  ring

end StressAndStrainInABent
